import Mathlib

/-!
# Splitting the energy denominator of first-order Møller–Plesset doubles

For a closed-shell Hartree–Fock reference with real canonical orbitals, each first-order Møller–Plesset doubles amplitude is minus a two-electron integral divided by a sum of two orbital energy gaps. In the theorems, x and y are these gaps, each a virtual minus an occupied orbital energy, and m is a fixed reference energy. All three are taken to be positive. Write r(x) = (x − m)/(x + m). A term is called separable if it is a function of x times a function of y. The first theorem splits 1/(x + y) into a separable term and a remainder. The second expresses (x − m)/(2m) through r(x). This is the contribution of the gap x to the variable z = (x + y − 2m)/(2m), which is used to compare 1/(x + y) with a one-point Laplace quadrature matched at x = y = m.
-/

open Real

namespace SplittingTheEnergyDenominatorOfFirst

/-- For positive gaps x, y and a positive reference energy m, the factor 1/(x + y) equals the separable term 2m/((x + m)(y + m)) plus the remainder r(x)r(y)/(x + y). -/
theorem denominator_eq_separable_term_add_remainder (x y m : ℝ) (hx : 0 < x) (hy : 0 < y) (hm : 0 < m) :
    1 / (x + y) = 2 * m / ((x + m) * (y + m)) + (x - m) / (x + m) * (y - m) / (y + m) / (x + y) := by
  field_simp
  ring

/-- For a positive gap x and a positive reference energy m, with 1 − r(x) nonzero, r(x)/(1 − r(x)) equals (x − m)/(2m), the offset of the gap from m in units of 2m. -/
theorem gap_ratio_div_one_sub_eq_scaled_gap_offset (x m : ℝ) (hx : 0 < x) (hm : 0 < m) (hne : 1 - (x - m) / (x + m) ≠ 0) :
    (x - m) / (x + m) / (1 - (x - m) / (x + m)) = (x - m) / (2 * m) := by
  grind

end SplittingTheEnergyDenominatorOfFirst
